import Mathlib

/-!
# Charge transfer across a liquid–liquid interface: slow polarization, image charge and activation energy

A charge passes between spherical reactants in two linearly polarizable liquids that meet at the plane z = 0.

In a one-amplitude model, rA and rB are the initial and final charge amplitudes, PA and PB their equilibrium slow polarizations, and GA and GB the free energies at PA and PB, both with charge rB. xe and xn are the electronic and slow susceptibilities, and kc is the Coulomb factor (4π in Gaussian units).

A unit point charge sits at height h in liquid 1; ep1 and ep2 are the liquids' permittivities, and w is the distance from the normal through the charge. h1 and h2 are the distances of the sphere centres from the plane.

la is the reorganisation energy, dG > 0 the reaction free energy, and xc the crossing point on a coordinate from 0 (initial equilibrium polarization) to 1 (final).
-/

open Real

namespace ChargeTransferAcrossALiquidLiquid

/-- In the one-amplitude model, the free energy needed at the final charge to bring the slow polarization from its final to its initial equilibrium value is the electrostatic energy of the charge difference with the optical permittivity 1 + kc·xe minus that with the static permittivity 1 + kc·(xe + xn). -/
theorem reorganisation_energy_eq_optical_sub_static (kc xe xn rA rB PA GA PB GB : ℝ) (hkc : 0 < kc) (hxe : 0 < xe) (hxn : 0 < xn)
    (hrA : 0 < rA) (hrB : 0 < rB) (ePA : PA = xn * kc * rA / (1 + kc * (xe + xn)))
    (eGA : GA = kc * (rB - PA) ^ 2 / (2 * (1 + kc * xe)) + PA ^ 2 / (2 * xn))
    (ePB : PB = xn * kc * rB / (1 + kc * (xe + xn)))
    (eGB : GB = kc * (rB - PB) ^ 2 / (2 * (1 + kc * xe)) + PB ^ 2 / (2 * xn)) :
    GA - GB = kc * (rA - rB) ^ 2 / 2 * (1 / (1 + kc * xe) - 1 / (1 + kc * (xe + xn))) := by
  subst eGB ePB eGA ePA
  field_simp
  ring

/-- At distance w > 0 from the normal through the charge, the potential of the charge and its image in liquid 1 equals the transmitted potential in liquid 2 on the interface. -/
theorem image_potential_continuous_at_interface (ep1 ep2 h w : ℝ) (hep1 : 0 < ep1) (hep2 : 0 < ep2) (hh : 0 < h) (hw : 0 < w)
    (hne : ep1 * √(w ^ 2 + (0 - h) ^ 2) ≠ 0) (hne1 : √(w ^ 2 + (0 + h) ^ 2) ≠ 0)
    (hne2 : √(w ^ 2 + (0 - h) ^ 2) ≠ 0) :
    1 / (ep1 * √(w ^ 2 + (0 - h) ^ 2)) + (ep1 - ep2) / (ep1 * (ep1 + ep2)) / √(w ^ 2 + (0 + h) ^ 2) = 2 / (ep1 + ep2) / √(w ^ 2 + (0 - h) ^ 2) := by
  field_simp
  ring

/-- For the same potentials, the permittivity times the derivative of the potential with respect to z has the same value on both sides of the interface. -/
theorem permittivity_mul_normal_derivative_continuous_at_interface (ep1 ep2 h w : ℝ) (hep1 : 0 < ep1) (hep2 : 0 < ep2) (hh : 0 < h) (hw : 0 < w)
    (hne : ep1 * √(w ^ 2 + (0 - h) ^ 2) ≠ 0) (hne1 : √(w ^ 2 + (0 + h) ^ 2) ≠ 0)
    (hne2 : √(w ^ 2 + (0 - h) ^ 2) ≠ 0) :
    ep1 * deriv (fun z ↦ 1 / (ep1 * √(w ^ 2 + (z - h) ^ 2)) + (ep1 - ep2) / (ep1 * (ep1 + ep2)) / √(w ^ 2 + (z + h) ^ 2)) 0 = ep2 * deriv (fun z ↦ 2 / (ep1 + ep2) / √(w ^ 2 + (z - h) ^ 2)) 0 := by
  have hder1 : HasDerivAt (fun z ↦ 1 / (ep1 * √(w ^ 2 + (z - h) ^ 2)) + (ep1 - ep2) / (ep1 * (ep1 + ep2)) / √(w ^ 2 + (z + h) ^ 2)) _ 0 :=
    ((hasDerivAt_const _ 1).fun_div ((((((hasDerivAt_id' _).sub_const h).fun_pow 2).const_add (w ^ 2)).sqrt (by positivity)).const_mul ep1) (by positivity)).fun_add ((hasDerivAt_const _ ((ep1 - ep2) / (ep1 * (ep1 + ep2)))).fun_div (((((hasDerivAt_id' _).add_const h).fun_pow 2).const_add (w ^ 2)).sqrt (by positivity)) (by positivity))
  have hder2 : HasDerivAt (fun z ↦ 2 / (ep1 + ep2) / √(w ^ 2 + (z - h) ^ 2)) _ 0 :=
    (hasDerivAt_const _ (2 / (ep1 + ep2))).fun_div (((((hasDerivAt_id' _).sub_const h).fun_pow 2).const_add (w ^ 2)).sqrt (by positivity)) (by positivity)
  rw [hder1.deriv, hder2.deriv]
  field_simp
  ring

/-- For sphere centres on a common normal, a distance h1 + h2 apart, the geometric factor 1/(4·h1) + 1/(4·h2) − 1/(h1 + h2) equals (h1 − h2)²/(4·h1·h2·(h1 + h2)). -/
theorem geometric_factor_on_common_normal (h1 h2 : ℝ) (hh1 : 0 < h1) (hh2 : 0 < h2) :
    1 / (4 * h1) + 1 / (4 * h2) - 1 / (h1 + h2) = (h1 - h2) ^ 2 / (4 * h1 * h2 * (h1 + h2)) := by
  field_simp
  ring

/-- At xc = (dG + la)/(2·la), the initial-state free energy la·x² equals the final-state free energy dG + la·(1 − x)². -/
theorem free_energy_parabolas_cross (la dG xc : ℝ) (hla : 0 < la) (hdG : 0 < dG) (exc : xc = (dG + la) / (2 * la)) :
    la * xc ^ 2 = dG + la * (1 - xc) ^ 2 := by
  subst exc
  field_simp
  ring

/-- The initial-state free energy at the crossing point, measured from the initial minimum, is (dG + la)²/(4·la). -/
theorem free_energy_at_crossing (la dG xc : ℝ) (hla : 0 < la) (hdG : 0 < dG) (exc : xc = (dG + la) / (2 * la)) :
    la * xc ^ 2 = (dG + la) ^ 2 / (4 * la) := by
  subst exc
  field_simp
  ring

end ChargeTransferAcrossALiquidLiquid
